import Mathlib

/-!
# Temperature slopes of a self-heated, saturated square-law transistor

A saturated transistor at uniform absolute channel temperature Tq carries the drain current I = (Kq/2)·uq², where uq is the overdrive (gate voltage minus threshold Vt). The coefficient Kq is proportional to Tq^(−mq), and bq = −dVt/dTq. All these quantities are positive. At fixed gate voltage, the current slope is g = ∂I/∂Tq = Kq·bq·uq − mq·Kq·uq²/(2·Tq).

With fixed drain voltage Vds and thermal resistance Rth, the steady temperature rise of the channel above the heat sink is th = Rth·Vds·I > 0. The gate voltage H that sustains Tq has, at fixed sink temperature, the slope dH/dTq = −bq + √(γ/(2·Kq))·(1/√th + mq·√th/Tq), with γ = 1/(Rth·Vds). For a single heat capacity, stability means dH/dTq > 0. Gate biases are compared at a common Tq, with the sink temperature adjusted. Both slope formulas are taken as given.
-/

open Real

namespace TemperatureSlopesOfASelfHeated

/-- The temperature slope g of the drain current equals Kq·bq²·Tq/(2·mq) minus the square term (mq·Kq/(2·Tq))·(uq − bq·Tq/mq)². -/
theorem current_slope_completed_square (Tq Kq mq bq uq : ℝ) (hTq : 0 < Tq) (hKq : 0 < Kq) (hmq : 0 < mq) (hbq : 0 < bq)
    (huq : 0 < uq) :
    Kq * bq * uq - mq * Kq * uq ^ 2 / (2 * Tq) = Kq * bq ^ 2 * Tq / (2 * mq) - mq * Kq / (2 * Tq) * (uq - bq * Tq / mq) ^ 2 := by
  field_simp
  ring

/-- At fixed Tq and mq, the bracket 1/√th + mq·√th/Tq in the slope of the sustaining gate voltage has the derivative (mq·th/Tq − 1)/(2·(√th)³) with respect to the temperature rise th. -/
theorem deriv_gate_voltage_slope_bracket_wrt_temperature_rise (Tq mq th : ℝ) (hTq : 0 < Tq) (hmq : 0 < mq) (hth : 0 < th) :
    deriv (fun th ↦ 1 / √th + mq * √th / Tq) th = (mq * th / Tq - 1) / (2 * (√th) ^ 3) := by
  have hder : HasDerivAt (fun th ↦ 1 / √th + mq * √th / Tq) _ th :=
    ((hasDerivAt_const _ 1).fun_div ((hasDerivAt_id' _).sqrt (by positivity)) (by positivity)).fun_add ((((hasDerivAt_id' _).sqrt (by positivity)).const_mul mq).div_const Tq)
  rw [hder.deriv]
  field_simp
  rw [Real.sq_sqrt (by positivity)]
  ring

end TemperatureSlopesOfASelfHeated
